import Mathlib

/-!
# Resistive drift wave: frequency and growth rate at small es

A weak electrostatic, quasi-neutral wave ∝ exp[i(k·r − ωt)] runs through a plasma in a uniform magnetic field B along z. The equilibrium has density ∝ exp(−x/L), no electric field and no flow along B. The singly charged ions (mass M) are cold and collisionless, with |ω| ≪ eB/M; their motion along B is neglected. The electrons (mass m) are isothermal (temperature T) and inertialess, with friction only along B, at rate ν. With k⊥² = k_x² + k_y² ≫ |k_x|/L, let b = k⊥²Mk_BT/(eB)², ws = k_yk_BT/(eBL) > 0, al = k_z²k_BT/(mν) and es = b·ws/(al(1+b)²). For es ≪ 1, the growing wave has to leading order Re ω = [al(1+b)/(2b)]·2es and growth rate Im ω = [al(1+b)/(2b)]·2es². For k_x = 0 and varying k_y alone, this growth rate is proportional to b²/(1+b)³.
-/

open Real

namespace ResistiveDriftWaveFrequencyAndGrowth

/-- The leading-order frequency [al(1+b)/(2b)]·2es equals ws/(1+b). -/
theorem leading_order_frequency_eq (b al ws es : ℝ) (hb : 0 < b) (hal : 0 < al) (hws : 0 < ws)
    (ees : es = b * ws / (al * (1 + b) ^ 2)) :
    al * (1 + b) / (2 * b) * 2 * es = ws / (1 + b) := by
  subst ees
  field_simp

/-- The leading-order growth rate [al(1+b)/(2b)]·2es² equals b·ws²/(al(1+b)³). -/
theorem leading_order_growth_rate_eq (b al ws es : ℝ) (hb : 0 < b) (hal : 0 < al) (hws : 0 < ws)
    (ees : es = b * ws / (al * (1 + b) ^ 2)) :
    al * (1 + b) / (2 * b) * 2 * es ^ 2 = b * ws ^ 2 / (al * (1 + b) ^ 3) := by
  subst ees
  field_simp

/-- The derivative with respect to b of the growth-rate factor b²/(1+b)³ is b(2−b)/(1+b)⁴ for b > 0. -/
theorem deriv_growth_rate_factor (b : ℝ) (hb : 0 < b) :
    deriv (fun b ↦ b ^ 2 / (1 + b) ^ 3) b = b * (2 - b) / (1 + b) ^ 4 := by
  have hder : HasDerivAt (fun b ↦ b ^ 2 / (1 + b) ^ 3) _ b :=
    ((hasDerivAt_id' _).fun_pow 2).fun_div (((hasDerivAt_id' _).const_add 1).fun_pow 3) (by positivity)
  rw [hder.deriv]
  field_simp
  ring

end ResistiveDriftWaveFrequencyAndGrowth
